import Mathlib

/-!
# Edge free energy and adatom current of a circular island

A circular island, one layer high, lies on a flat terrace inside a concentric circular step that acts as the sink. There is no deposition or evaporation, and the adatom concentration on the terrace is taken as stationary. A is the island area, gam the isotropic step free energy per length, and Om the area per adatom unit. r is the island radius, Rs the sink radius, rho the distance from the centre, and D the surface diffusion coefficient. ce is the concentration in equilibrium with the island edge, and cz the one held at the sink. The net attachment current per edge length is κ times the difference between the concentration at the edge and ce, and ell = D/κ is the attachment length. The concentration field between island and sink is c(rho) = cz + (ce − cz)·ln(Rs/rho)/(ln(Rs/r) + ell/r).
-/

open Real

namespace EdgeFreeEnergyAndAdatomCurrent

/-- The derivative of the island's edge free energy with respect to its area, times the area per adatom unit, equals gam·Om divided by the island radius √(A/π). -/
theorem edge_free_energy_per_added_unit (A gam Om : ℝ) (hA : 0 < A) (hgam : 0 < gam) (hOm : 0 < Om) :
    Om * deriv (fun A ↦ 2 * π * gam * √(A / π)) A = gam * Om / √(A / π) := by
  have hder : HasDerivAt (fun A ↦ 2 * π * gam * √(A / π)) _ A :=
    (((hasDerivAt_id' _).div_const π).sqrt (by positivity)).const_mul (2 * π * gam)
  rw [hder.deriv]
  field_simp

/-- At the sink radius Rs, the concentration field takes the value cz. -/
theorem concentration_at_sink (r Rs ell ce cz : ℝ) (hr : 0 < r) (hRs : 0 < Rs) (hell : 0 < ell) (hce : 0 < ce)
    (hcz : 0 < cz) (hne : log (Rs / r) + ell / r ≠ 0) :
    cz + (ce - cz) * log (Rs / Rs) / (log (Rs / r) + ell / r) = cz := by
  norm_num

/-- At the island edge, the attachment length times the radial slope of the concentration field equals the concentration there minus the equilibrium value ce. -/
theorem concentration_field_satisfies_attachment_condition (r Rs ell ce cz : ℝ) (hr : 0 < r) (hRs : 0 < Rs) (hell : 0 < ell) (hce : 0 < ce)
    (hcz : 0 < cz) (hne : log (Rs / r) + ell / r ≠ 0) :
    ell * deriv (fun rho ↦ cz + (ce - cz) * log (Rs / rho) / (log (Rs / r) + ell / r)) r = cz + (ce - cz) * log (Rs / r) / (log (Rs / r) + ell / r) - ce := by
  have hder : HasDerivAt (fun rho ↦ cz + (ce - cz) * log (Rs / rho) / (log (Rs / r) + ell / r)) _ r :=
    (((((hasDerivAt_const _ Rs).fun_div (hasDerivAt_id' _) (by positivity)).log (by positivity)).const_mul (ce - cz)).div_const (log (Rs / r) + ell / r)).const_add cz
  rw [hder.deriv]
  grind

/-- For the given concentration field, the outward diffusion current through the whole island edge is 2π·D·(ce − cz) divided by the sum of the terrace term ln(Rs/r) and the edge term ell/r. -/
theorem outward_diffusion_current_at_island_edge (r Rs ell D ce cz : ℝ) (hr : 0 < r) (hRs : 0 < Rs) (hell : 0 < ell) (hD : 0 < D)
    (hce : 0 < ce) (hcz : 0 < cz) (hne : log (Rs / r) + ell / r ≠ 0) :
    (-2) * π * r * D * deriv (fun rho ↦ cz + (ce - cz) * log (Rs / rho) / (log (Rs / r) + ell / r)) r = 2 * π * D * (ce - cz) / (log (Rs / r) + ell / r) := by
  have hder : HasDerivAt (fun rho ↦ cz + (ce - cz) * log (Rs / rho) / (log (Rs / r) + ell / r)) _ r :=
    (((((hasDerivAt_const _ Rs).fun_div (hasDerivAt_id' _) (by positivity)).log (by positivity)).const_mul (ce - cz)).div_const (log (Rs / r) + ell / r)).const_add cz
  rw [hder.deriv]
  field_simp
  ring

end EdgeFreeEnergyAndAdatomCurrent
